import Mathlib

/-!
# Pinning of grain boundaries by spherical particles

A metal holds spherical particles of radius r at volume fraction f, which pin its grain boundaries. g is the grain boundary energy per area, and R1 is the grain radius. The particle–metal interface energy is the same in every grain, and each particle met by a boundary pulls back with its maximum force π·r·g. The particles either lie at random, where a flat boundary meets those with centres within r on either side, or all sit on boundaries. Grains are counted as spheres whose surface is shared by two. Grain growth is driven by the pressure 2·g/R, where R is both the grain radius and the boundary's radius of curvature, and stops when the pinning pressure balances it.
-/

open Real

namespace PinningOfGrainBoundariesBySpherical

/-- For particles at random, the number met per boundary area, 3f/(2πr²), times the maximum force πrg of one particle equals the pinning pressure 3fg/(2r). -/
theorem pinning_pressure_of_random_particles (r f g : ℝ) (hr : 0 < r) (hf : 0 < f) (hg : 0 < g) :
    3 * f / (2 * π * r ^ 2) * π * r * g = 3 * f * g / (2 * r) := by
  field_simp

/-- Half the surface of a spherical grain divided by its volume is 3/(2R1). -/
theorem boundary_area_per_volume_of_spherical_grains (R1 : ℝ) (hR1 : 0 < R1) :
    4 * π * R1 ^ 2 / 2 / (4 * π * R1 ^ 3 / 3) = 3 / (2 * R1) := by
  field_simp

/-- The number of particles per volume divided by the boundary area per volume is fR1/(2πr³). -/
theorem particles_per_boundary_area_when_all_on_boundaries (r f R1 : ℝ) (hr : 0 < r) (hf : 0 < f) (hR1 : 0 < R1) :
    3 * f / (4 * π * r ^ 3) / (3 / (2 * R1)) = f * R1 / (2 * π * r ^ 3) := by
  field_simp
  ring

/-- With fR1/(2πr³) particles per boundary area, each pulling with the force πrg, the pinning pressure is fR1g/(2r²). -/
theorem pinning_pressure_when_all_particles_on_boundaries (r f g R1 : ℝ) (hr : 0 < r) (hf : 0 < f) (hg : 0 < g) (hR1 : 0 < R1) :
    f * R1 / (2 * π * r ^ 3) * π * r * g = f * R1 * g / (2 * r ^ 2) := by
  field_simp

/-- The limiting grain radius for particles at random, 4r/(3f), doubles when the volume fraction is halved at fixed particle radius. -/
theorem halving_volume_fraction_doubles_random_limit_radius (r f : ℝ) (hr : 0 < r) (hf : 0 < f) :
    4 * r / (3 * (f / 2)) / (4 * r / (3 * f)) = 2 := by
  field_simp

end PinningOfGrainBoundariesBySpherical
